import Mathlib

/-!
# Blade test of a bonded (001) silicon pair: stored energy, energy release rate and bending modulus

A blade of thickness ts opens two bonded (001) silicon wafers. The crack length Ls is the distance from the blade contact to the straight crack front. Each detached arm is a linear-elastic Kirchhoff plate, clamped at the front and bent cylindrically with small slopes. The arms' rigidities D₁ and D₂ define the effective rigidity Da by 1/Da = 1/D₁ + 1/D₂.

The frictionless blade applies equal and opposite forces P per unit width. The stored energy per unit width is U = P²·Ls³/(6·Da), and P is fixed by U = P·ts/2. The energy release rate is G = −∂U/∂Ls at fixed ts and Da.

The symbols pa, pb and pc are the cubic elastic constants C₁₁, C₁₂ and C₄₄. The modulus for cylindrical bending along ⟨110⟩ is M₁₁₀ = (pa + pb)/2 − pb²/pa + pc. All variables in the theorems are positive.
-/

open Real

namespace BladeTestOfABondedSilicon

/-- For the force per unit width P = 3·Da·ts/Ls³, the stored bending energy P²·Ls³/(6·Da) equals P·ts/2. The equality is written as their difference plus ts being equal to ts. -/
theorem blade_force_satisfies_energy_balance (Ls Da ts : ℝ) (hLs : 0 < Ls) (hDa : 0 < Da) (hts : 0 < ts) :
    (3 * Da * ts / Ls ^ 3) ^ 2 * Ls ^ 3 / (6 * Da) - 3 * Da * ts / Ls ^ 3 * ts / 2 + ts = ts := by
  field_simp
  ring

/-- Substituting P = 3·Da·ts/Ls³ into the stored energy per unit width P²·Ls³/(6·Da) gives U = 3·Da·ts²/(2·Ls³). -/
theorem stored_energy_in_terms_of_blade_thickness (Ls Da ts : ℝ) (hLs : 0 < Ls) (hDa : 0 < Da) (hts : 0 < ts) :
    (3 * Da * ts / Ls ^ 3) ^ 2 * Ls ^ 3 / (6 * Da) = 3 * Da * ts ^ 2 / (2 * Ls ^ 3) := by
  field_simp
  ring

/-- Minus the derivative of the stored energy 3·Da·ts²/(2·Ls³) with respect to the crack length Ls, at fixed blade thickness and rigidity, is G = 9·Da·ts²/(2·Ls⁴). -/
theorem energy_release_rate_at_fixed_blade_thickness (Ls Da ts : ℝ) (hLs : 0 < Ls) (hDa : 0 < Da) (hts : 0 < ts) :
    -deriv (fun Ls ↦ 3 * Da * ts ^ 2 / (2 * Ls ^ 3)) Ls = 9 * Da * ts ^ 2 / (2 * Ls ^ 4) := by
  have hder : HasDerivAt (fun Ls ↦ 3 * Da * ts ^ 2 / (2 * Ls ^ 3)) _ Ls :=
    (hasDerivAt_const _ (3 * Da * ts ^ 2)).fun_div (((hasDerivAt_id' _).fun_pow 3).const_mul 2) (by positivity)
  rw [hder.deriv]
  field_simp
  ring

/-- At fixed C₁₁ and C₄₄, the derivative of the bending modulus M₁₁₀ with respect to C₁₂ is 1/2 − 2·C₁₂/C₁₁. -/
theorem derivative_of_bending_modulus_110_with_respect_to_c12 (pa pb pc : ℝ) (hpa : 0 < pa) (hpb : 0 < pb) (hpc : 0 < pc) :
    deriv (fun pb ↦ (pa + pb) / 2 - pb ^ 2 / pa + pc) pb = 1 / 2 - 2 * pb / pa := by
  have hder : HasDerivAt (fun pb ↦ (pa + pb) / 2 - pb ^ 2 / pa + pc) _ pb :=
    ((((hasDerivAt_id' _).const_add pa).div_const 2).fun_sub (((hasDerivAt_id' _).fun_pow 2).div_const pa)).add_const pc
  rw [hder.deriv]
  ring

end BladeTestOfABondedSilicon
